import Mathlib

/-!
# Two electrons leaving a nucleus: the parabolic variable and the Gamow factor of the 3C wavefunction

Two nonrelativistic electrons leave a fixed point nucleus with momenta k₁ ≠ k₂ and total energy E = (|k₁|² + |k₂|²)/2, in atomic units. The 3C wavefunction multiplies their plane waves by one Coulomb distortion factor per particle pair, a function of the parabolic variable s = |k|r + k·r.

In the first theorem, kk is the magnitude of the pair momentum k, which points along the z axis; x, y, z are the Cartesian components of the pair separation, rr is its length r, and ss is s.

The electron–electron Gamow factor is G(a) = 2πa/(exp(2πa) − 1), with Sommerfeld parameter a = 1/|k₁ − k₂|. For antiparallel emission at equal energies, k₂ = −k₁, this parameter is a = 1/(2√E). In the second theorem, x is the total energy E.
-/

open Real

namespace TwoElectronsLeavingANucleusThe

/-- For a pair momentum of magnitude kk > 0 along the z axis, the parabolic variable ss = kk·(rr + z) satisfies kk·∂ss/∂z = kk·ss/rr at points with x, y, z > 0. -/
theorem momentum_dot_gradient_of_parabolic_variable (kk x y z rr ss : ℝ) (hkk : 0 < kk) (hx : 0 < x) (hy : 0 < y) (hz : 0 < z)
    (err : rr = √(x ^ 2 + y ^ 2 + z ^ 2)) (ess : ss = kk * (rr + z)) :
    kk * deriv (fun z ↦ kk * (√(x ^ 2 + y ^ 2 + z ^ 2) + z)) z = kk * ss / rr := by
  subst ess err
  have hder : HasDerivAt (fun z ↦ kk * (√(x ^ 2 + y ^ 2 + z ^ 2) + z)) _ z :=
    (((((hasDerivAt_id' _).fun_pow 2).const_add (x ^ 2 + y ^ 2)).sqrt (by positivity)).fun_add (hasDerivAt_id' _)).const_mul kk
  rw [hder.deriv]
  field_simp
  ring

/-- For total energy x > 0, the electron–electron Gamow factor 2πa/(exp(2πa) − 1) evaluated at a = 1/(2√x) equals (π/√x)/(exp(π/√x) − 1). -/
theorem gamow_factor_at_antiparallel_equal_energy_emission (x : ℝ) (hx : 0 < x) (hne : exp (2 * π * (1 / (2 * √x))) - 1 ≠ 0)
    (hne1 : exp (π / √x) - 1 ≠ 0) :
    2 * π * (1 / (2 * √x)) / (exp (2 * π * (1 / (2 * √x))) - 1) = π / √x / (exp (π / √x) - 1) := by
  ring

end TwoElectronsLeavingANucleusThe
